import Mathlib

/-!
# Rhombohedral lattice in hexagonal axes: cell angle and index identity

A rhombohedrally centred crystal lattice is described in hexagonal axes: two edges of length aa enclose 120°, and a third edge of length cc is perpendicular to both. Its primitive cell is a rhombohedron. The metric of that cell, the matrix of scalar products of its edges, has diagonal entries gd (the squared edge length) and off-diagonal entries go (the scalar product of two different edges). The values gd = aa²/3 + cc²/9 and go = cc²/9 − aa²/6 are taken as premises. The ratio go/gd is the cosine of the rhombohedral angle.

The symbols hh and kk are the first two indices h and k of a reflection (h, k, l) in hexagonal axes, treated here as real numbers. They enter the lattice plane spacing d through p = h² + hk + k², with 1/d² = 4p/(3·aa²) + l²/cc².
-/

open Real

namespace RhombohedralLatticeInHexagonalAxesCell

/-- For positive hexagonal edge lengths aa and cc and the given metric entries of the primitive cell, the ratio go/gd, which is the cosine of the rhombohedral angle, equals (2·cc² − 3·aa²)/(2·cc² + 6·aa²). -/
theorem rhombohedral_metric_ratio_from_hexagonal_edges (aa cc gd go : ℝ) (haa : 0 < aa) (hcc : 0 < cc) (egd : gd = aa ^ 2 / 3 + cc ^ 2 / 9)
    (ego : go = cc ^ 2 / 9 - aa ^ 2 / 6) :
    go / gd = (2 * cc ^ 2 - 3 * aa ^ 2) / (2 * cc ^ 2 + 6 * aa ^ 2) := by
  subst ego egd
  field_simp
  ring

/-- The combination of indices h² + hk + k² in the hexagonal plane spacing equals (h − k)² + 3hk. -/
theorem hexagonal_index_form_eq_squared_difference_add_triple_product (hh kk : ℝ) :
    hh ^ 2 + hh * kk + kk ^ 2 = (hh - kk) ^ 2 + 3 * hh * kk := by
  ring

end RhombohedralLatticeInHexagonalAxesCell
